import Mathlib

/-!
# Bunching in the ideal Bose gas with and without a condensate

In an ideal Bose gas, gₘ denotes the normalised m-th order correlation. Without a condensate, modes are independent and thermal, with moments ⟨a†ʲaʲ⟩ = j!·(mean occupation)ʲ. For two modes, na, nb are the mean occupations, and u1, u2, u3 and v1, v2, v3 the respective real mode functions at points 1, 2, 3. Gij = na·ui·uj + nb·vi·vj (G11, G12, …) is the unnormalised first-order correlation; Gii is the density.

With a condensate, the lowest mode holds a fixed, large particle number and the excited modes are thermal. Here f is the local condensate fraction, and hh is the thermal cloud's first-order correlation at separation r divided by its density. Taken as given, in the thermodynamic limit: g₁ = f+(1−f)·hh, g₂ = 1+g₁²−f², and at coincident points gₘ(0) = Σⱼ C(m,j)²·(m−j)!·fʲ·(1−f)ᵐ⁻ʲ, with j = 0,…,m.
-/

open Real

namespace BunchingInTheIdealBoseGas

/-- For two thermal modes, the unnormalised pair correlation, written out with the moments 2·na², na·nb and 2·nb², equals G11·G22 + G12², the permanent of the 2×2 matrix of first-order correlations. -/
theorem two_mode_pair_correlation_eq_permanent (u1 u2 v1 v2 na nb G11 G12 G22 : ℝ) (hna : 0 < na) (hnb : 0 < nb)
    (eG11 : G11 = na * u1 ^ 2 + nb * v1 ^ 2) (eG12 : G12 = na * u1 * u2 + nb * v1 * v2)
    (eG22 : G22 = na * u2 ^ 2 + nb * v2 ^ 2) :
    2 * na ^ 2 * (u1 * u2) ^ 2 + na * nb * (u1 * v2 + v1 * u2) ^ 2 + 2 * nb ^ 2 * (v1 * v2) ^ 2 = G11 * G22 + G12 ^ 2 := by
  subst eG22 eG12 eG11
  ring

/-- For two thermal modes, the unnormalised triple correlation, written out with the moments 6·na³, 2·na²·nb, 2·na·nb² and 6·nb³, equals the permanent of the symmetric 3×3 matrix of first-order correlations. -/
theorem two_mode_triple_correlation_eq_permanent (u1 u2 u3 v1 v2 v3 na nb G11 G12 G22 G23 G31 G33 : ℝ) (hna : 0 < na) (hnb : 0 < nb)
    (eG11 : G11 = na * u1 ^ 2 + nb * v1 ^ 2) (eG12 : G12 = na * u1 * u2 + nb * v1 * v2)
    (eG22 : G22 = na * u2 ^ 2 + nb * v2 ^ 2) (eG23 : G23 = na * u2 * u3 + nb * v2 * v3)
    (eG31 : G31 = na * u3 * u1 + nb * v3 * v1) (eG33 : G33 = na * u3 ^ 2 + nb * v3 ^ 2) :
    6 * na ^ 3 * (u1 * u2 * u3) ^ 2 + 2 * na ^ 2 * nb * (u1 * u2 * v3 + u1 * v2 * u3 + v1 * u2 * u3) ^ 2 + 2 * na * nb ^ 2 * (u1 * v2 * v3 + v1 * u2 * v3 + v1 * v2 * u3) ^ 2 + 6 * nb ^ 3 * (v1 * v2 * v3) ^ 2 = G11 * G22 * G33 + G12 ^ 2 * G33 + G23 ^ 2 * G11 + G31 ^ 2 * G22 + 2 * G12 * G23 * G31 := by
  subst eG33 eG31 eG23 eG22 eG12 eG11
  ring

/-- With a number-fixed condensate, the thermal, mixed and condensate terms of the pair correlation at coincident points add up to g₂(0) = 2 − f². -/
theorem condensed_g2_at_coincidence (f : ℝ) (hf : 0 < f) :
    2 * (1 - f) ^ 2 + 4 * f * (1 - f) + f ^ 2 = 2 - f ^ 2 := by
  ring

/-- With a number-fixed condensate, the four terms of the triple correlation at coincident points add up to g₃(0) = 6 − 9f² + 4f³. -/
theorem condensed_g3_at_coincidence (f : ℝ) (hf : 0 < f) :
    6 * (1 - f) ^ 3 + 18 * f * (1 - f) ^ 2 + 9 * f ^ 2 * (1 - f) + f ^ 3 = 6 - 9 * f ^ 2 + 4 * f ^ 3 := by
  ring

/-- Inserting g₁ = f + (1 − f)·hh into g₂ = 1 + g₁² − f² gives 1 plus the condensate–thermal cross term 2f(1 − f)·hh plus the purely thermal term (1 − f)²·hh². -/
theorem condensed_g2_splits_into_cross_and_thermal_terms (f hh : ℝ) (hf : 0 < f) (hhh : 0 < hh) :
    1 + (f + (1 - f) * hh) ^ 2 - f ^ 2 = 1 + 2 * f * (1 - f) * hh + (1 - f) ^ 2 * hh ^ 2 := by
  ring

end BunchingInTheIdealBoseGas
